import Mathlib

/-!
# Sensitivity of the nucleation rate of planar interstitial clusters to supersaturation and temperature

Self-interstitials gather into planar clusters with free energy G(n) = −n·d + g√n at size n. Here g is the rim coefficient, d = t·s the driving energy per interstitial, t = kT, and s = ln S the logarithm of the supersaturation. The critical size is n* = (g/(2d))², and the barrier counted from the monomer is W = g²/(4d) − g + d. The monomer density is N₁ = N₀·exp(s − eb/t) and the capture coefficient κ = κ₀·exp(−em/t), with binding energy eb and migration energy em. The quantities g, eb, em, N₀ and κ₀ are constants. The steady nucleation rate, approximated for n* > 1, W ≫ kT and a barrier spanning several sizes, is taken as J = κN₁²·√(s/(4π))·exp(−W/t). The expression differentiated in the last two theorems is ln J up to an additive constant. All variables are positive.
-/

open Real

namespace SensitivityOfTheNucleationRateOf

/-- At fixed rim coefficient, the derivative of the barrier W with respect to the driving energy d is −(n* − 1), where n* = (g/(2d))² is the critical size. -/
theorem barrier_slope_in_driving_energy (d g : ℝ) (hd : 0 < d) (hg : 0 < g) :
    deriv (fun d ↦ g ^ 2 / (4 * d) - g + d) d = -((g / (2 * d)) ^ 2 - 1) := by
  have hder : HasDerivAt (fun d ↦ g ^ 2 / (4 * d) - g + d) _ d :=
    (((hasDerivAt_const _ (g ^ 2)).fun_div ((hasDerivAt_id' _).const_mul 4) (by positivity)).sub_const g).fun_add (hasDerivAt_id' _)
  rw [hder.deriv]
  ring

/-- At fixed temperature, the derivative of ln J with respect to s = ln S is n* + 1 + 1/(2s), where n* = (g/(2ts))². -/
theorem log_rate_slope_in_log_supersaturation (g t s eb em : ℝ) (hg : 0 < g) (ht : 0 < t) (hs : 0 < s) (heb : 0 < eb) (hem : 0 < em) :
    deriv (fun s ↦ (-em) / t + 2 * (s - eb / t) + log s / 2 - (g ^ 2 / (4 * t * s) - g + t * s) / t) s = (g / (2 * t * s)) ^ 2 + 1 + 1 / (2 * s) := by
  have hder : HasDerivAt (fun s ↦ (-em) / t + 2 * (s - eb / t) + log s / 2 - (g ^ 2 / (4 * t * s) - g + t * s) / t) _ s :=
    (((((hasDerivAt_id' _).sub_const (eb / t)).const_mul 2).const_add ((-em) / t)).fun_add (((hasDerivAt_id' _).log (by positivity)).div_const 2)).fun_sub (((((hasDerivAt_const _ (g ^ 2)).fun_div ((hasDerivAt_id' _).const_mul (4 * t)) (by positivity)).sub_const g).fun_add ((hasDerivAt_id' _).const_mul t)).div_const t)
  rw [hder.deriv]
  field_simp
  ring

/-- At fixed supersaturation, the apparent activation energy t²·∂(ln J)/∂t, with t = kT, equals em + 2·eb + g(√n* − 1), where √n* = g/(2ts). -/
theorem apparent_activation_energy_at_fixed_supersaturation (g t s eb em : ℝ) (hg : 0 < g) (ht : 0 < t) (hs : 0 < s) (heb : 0 < eb) (hem : 0 < em) :
    t ^ 2 * deriv (fun t ↦ (-em) / t + 2 * (s - eb / t) + log s / 2 - (g ^ 2 / (4 * t * s) - g + t * s) / t) t = em + 2 * eb + g * (g / (2 * t * s) - 1) := by
  have hder : HasDerivAt (fun t ↦ (-em) / t + 2 * (s - eb / t) + log s / 2 - (g ^ 2 / (4 * t * s) - g + t * s) / t) _ t :=
    ((((hasDerivAt_const _ (-em)).fun_div (hasDerivAt_id' _) (by positivity)).fun_add ((((hasDerivAt_const _ eb).fun_div (hasDerivAt_id' _) (by positivity)).const_sub s).const_mul 2)).add_const (log s / 2)).fun_sub (((((hasDerivAt_const _ (g ^ 2)).fun_div (((hasDerivAt_id' _).const_mul 4).mul_const s) (by positivity)).sub_const g).fun_add ((hasDerivAt_id' _).mul_const s)).fun_div (hasDerivAt_id' _) (by positivity))
  rw [hder.deriv]
  field_simp
  ring

end SensitivityOfTheNucleationRateOf
